import Mathlib

/-!
# Stray and fringing capacitance in capacitance–voltage doping profiles of a circular Schottky contact

A circular Schottky contact of radius rs lies on a uniform n-type semiconductor (donor density ns, absolute permittivity es, elementary charge qs). In the depletion approximation, total band bending Us gives central depth Ws = √(2·es·Us/(qs·ns)) and planar capacitance Cpl = es·A/Ws, where A = π·rs². With a parallel stray capacitance Cp, the measured Cm = Cpl + Cp yields apparent depth es·A/Cm and apparent doping −Cm³/(qs·es·A²·dCm/dUs). Cps denotes a constant Cp.

A quarter-elliptical depletion front reaching ls·Ws beyond the contact edge gives the fringing capacitance Cp = π²·ls·es·rs + 2π·ls²·es·Ws, whose second term comes from perimeter curvature. Both ured and uu denote ls·Ws/rs; uz is its value at a reference bias. The formal factor eta multiplies the curvature term, so derivatives at eta = 0 give first-order corrections. This model's depth and doping ratios, expressed in uu, are taken as given.
-/

open Real

namespace StrayAndFringingCapacitanceInCapacitance

/-- With a bias-independent stray capacitance Cps in parallel with the junction, the apparent doping equals the true donor density ns times (1 + Cps/Cpl)³. -/
theorem constant_stray_multiplies_apparent_doping_by_cube (es qs ns rs Us Cps Ws Cpl : ℝ) (hes : 0 < es) (hqs : 0 < qs) (hns : 0 < ns)
    (hrs : 0 < rs) (hUs : 0 < Us) (hCps : 0 < Cps)
    (hne : qs * es * (π * rs ^ 2) ^ 2 * deriv (fun Us ↦ es * π * rs ^ 2 / √(2 * es * Us / (qs * ns)) + Cps) Us ≠ 0)
    (eWs : Ws = √(2 * es * Us / (qs * ns))) (eCpl : Cpl = es * π * rs ^ 2 / Ws) :
    (-(Cpl + Cps) ^ 3) / (qs * es * (π * rs ^ 2) ^ 2 * deriv (fun Us ↦ es * π * rs ^ 2 / √(2 * es * Us / (qs * ns)) + Cps) Us) = ns * (1 + Cps / Cpl) ^ 3 := by
  subst eCpl eWs
  have hder : HasDerivAt (fun Us ↦ es * π * rs ^ 2 / √(2 * es * Us / (qs * ns)) + Cps) _ Us :=
    ((hasDerivAt_const _ (es * π * rs ^ 2)).fun_div ((((hasDerivAt_id' _).const_mul (2 * es)).div_const (qs * ns)).sqrt (by positivity)) (by positivity)).add_const Cps
  rw [hder.deriv]
  field_simp
  ring

/-- The derivative of the fringing capacitance with respect to the band bending Us, divided by that of the planar capacitance, equals −2·ured². -/
theorem fringing_to_planar_capacitance_slope_ratio (es qs ns rs ls Us Ws ured : ℝ) (hes : 0 < es) (hqs : 0 < qs) (hns : 0 < ns)
    (hrs : 0 < rs) (hls : 0 < ls) (hUs : 0 < Us)
    (hne : deriv (fun Us ↦ es * π * rs ^ 2 / √(2 * es * Us / (qs * ns))) Us ≠ 0)
    (eWs : Ws = √(2 * es * Us / (qs * ns))) (eured : ured = ls * Ws / rs) :
    deriv (fun Us ↦ π ^ 2 * ls * es * rs + 2 * π * ls ^ 2 * es * √(2 * es * Us / (qs * ns))) Us / deriv (fun Us ↦ es * π * rs ^ 2 / √(2 * es * Us / (qs * ns))) Us = (-2) * ured ^ 2 := by
  subst eured eWs
  have hder1 : HasDerivAt (fun Us ↦ π ^ 2 * ls * es * rs + 2 * π * ls ^ 2 * es * √(2 * es * Us / (qs * ns))) _ Us :=
    (((((hasDerivAt_id' _).const_mul (2 * es)).div_const (qs * ns)).sqrt (by positivity)).const_mul (2 * π * ls ^ 2 * es)).const_add (π ^ 2 * ls * es * rs)
  have hder2 : HasDerivAt (fun Us ↦ es * π * rs ^ 2 / √(2 * es * Us / (qs * ns))) _ Us :=
    (hasDerivAt_const _ (es * π * rs ^ 2)).fun_div ((((hasDerivAt_id' _).const_mul (2 * es)).div_const (qs * ns)).sqrt (by positivity)) (by positivity)
  rw [hder1.deriv, hder2.deriv]
  field_simp
  ring

/-- The ratio of the apparent depth with the curvature term to that without it, (1 + π·uu)/(1 + π·uu + 2·eta·uu²), has derivative −2·uu²/(1 + π·uu) with respect to eta at eta = 0. -/
theorem first_order_apparent_depth_change_from_curvature (uu : ℝ) (huu : 0 < uu) (hne : 1 + π * uu + 2 * 0 * uu ^ 2 ≠ 0) :
    deriv (fun eta ↦ (1 + π * uu) / (1 + π * uu + 2 * eta * uu ^ 2)) 0 = (-2) * uu ^ 2 / (1 + π * uu) := by
  have hder : HasDerivAt (fun eta ↦ (1 + π * uu) / (1 + π * uu + 2 * eta * uu ^ 2)) _ 0 :=
    (hasDerivAt_const _ (1 + π * uu)).fun_div ((((hasDerivAt_id' _).const_mul 2).mul_const (uu ^ 2)).const_add (1 + π * uu)) (by positivity)
  rw [hder.deriv]
  field_simp
  ring

/-- After the fringing capacitance at the reference bias is subtracted as a constant, the ratio of apparent to true doping is taken as (1 + 2·eta·uu·(uu − uz))³/(1 − 2·eta·uu²). Its derivative with respect to eta at eta = 0 is 8·uu² − 6·uu·uz. -/
theorem first_order_doping_error_after_subtracting_constant (uu uz : ℝ) (huu : 0 < uu) (huz : 0 < uz) (hne : 1 - 2 * 0 * uu ^ 2 ≠ 0) :
    deriv (fun eta ↦ (1 + 2 * eta * uu * (uu - uz)) ^ 3 / (1 - 2 * eta * uu ^ 2)) 0 = 8 * uu ^ 2 - 6 * uu * uz := by
  have hder : HasDerivAt (fun eta ↦ (1 + 2 * eta * uu * (uu - uz)) ^ 3 / (1 - 2 * eta * uu ^ 2)) _ 0 :=
    ((((((hasDerivAt_id' _).const_mul 2).mul_const uu).mul_const (uu - uz)).const_add 1).fun_pow 3).fun_div ((((hasDerivAt_id' _).const_mul 2).mul_const (uu ^ 2)).const_sub 1) (by positivity)
  rw [hder.deriv]
  ring

/-- At uu = 3·uz/8, the first-order relative doping error 8·uu² − 6·uu·uz takes the value −9·uz²/8. -/
theorem first_order_doping_error_at_three_eighths_of_reference_depth (uz : ℝ) (huz : 0 < uz) :
    8 * (3 * uz / 8) ^ 2 - 6 * (3 * uz / 8) * uz = (-9) * uz ^ 2 / 8 := by
  ring

end StrayAndFringingCapacitanceInCapacitance
